import Mathlib

/-!
# Broken bonds and surface energy of fcc crystal faces

An fcc crystal with cubic lattice parameter a is held together by nearest-neighbour bonds of equal energy φ. A planar cut creates two unrelaxed faces with Miller indices h ≥ k ≥ l ≥ 0, and s = √(h² + k² + l²) is the length of the index vector. Counting the bonds that cross the cut gives the surface energy γ = 2φ(2h + k)/(a²s).

In the theorem on the bond count, l is the third Miller index, u = k − l and v = h − k, so that k = l + u and h = l + u + v. The absolute values there are the projections of the six bond directions on the face normal, in units of a/(2s). In the two identities, x, y and z stand for h, k and l, so x² + y² + z² is s².
-/

open Real

namespace BrokenBondsAndSurfaceEnergyOf

/-- For a face with h > k > l > 0, the number of broken bonds per area of cut, multiplied by a²s, is 4(2h + k). -/
theorem broken_bond_count_of_strictly_ordered_indices (l u v : ℝ) (hl : 0 < l) (hu : 0 < u) (hv : 0 < v) :
    2 * (|l + u + v + (l + u)| + |l + u + v - (l + u)| + |l + u + v + l| + |l + u + v - l| + |l + u + l| + |l + u - l|) = 4 * (2 * (l + u + v) + (l + u)) := by
  grind

/-- Five times the squared length of the index vector, minus (2h + k)², equals (h − 2k)² + 5l². -/
theorem five_sq_length_sub_sq_two_h_add_k (x y z : ℝ) :
    5 * (x ^ 2 + y ^ 2 + z ^ 2) - (2 * x + y) ^ 2 = (x - 2 * y) ^ 2 + 5 * z ^ 2 := by
  ring

/-- The square (2h + k)², minus three times the squared length of the index vector, equals (h − k)(h + 5k) + 3(k² − l²). -/
theorem sq_two_h_add_k_sub_three_sq_length (x y z : ℝ) :
    (2 * x + y) ^ 2 - 3 * (x ^ 2 + y ^ 2 + z ^ 2) = (x - y) * (x + 5 * y) + 3 * (y ^ 2 - z ^ 2) := by
  ring

end BrokenBondsAndSurfaceEnergyOf
